import Mathlib

/-!
# Zero sound and shear sound in a two-dimensional Fermi liquid: algebraic identities

An isotropic two-dimensional Fermi liquid at zero temperature obeys the linearized collisionless Landau kinetic equation. Its interaction has only the harmonics p0 = F₀ and p1 = F₁, taken positive here. The dimensionless phase velocity s = ω/(q v_F), with frequency ω, wave number q and Fermi velocity v_F, is written s = (z + 1/z)/2, with √(s² − 1) = (1/z − z)/2. Here z is real and positive; z < 1 is the physical sheet. The particle–hole continuum is −1 ≤ s ≤ 1.

The kinetic equation gives the density response χ = g/(1 + g F_eff), where g = 1 − s/√(s² − 1) and F_eff = F₀ + 2F₁s²/(1 + F₁). Longitudinal modes correspond to physical-sheet roots w = z² of the dispersion polynomial P(w) = F₁w² + [(1 + F₁)(1 + 2F₀) + 2F₁]w − 1.
-/

open Real

namespace ZeroSoundAndShearSoundIn

/-- For positive z ≠ 1, the non-interacting response g = 1 − s/√(s² − 1) equals −2z²/(1 − z²). -/
theorem free_response_in_terms_of_z (z : ℝ) (hz : 0 < z) (hne : (1 / z - z) / 2 ≠ 0) (hne1 : 1 - z ^ 2 ≠ 0) :
    1 - (z + 1 / z) / 2 / ((1 / z - z) / 2) = (-2) * z ^ 2 / (1 - z ^ 2) := by
  field_simp
  ring

/-- For F₀ > 0, the squared dimensionless zero-sound velocity at F₁ = 0, s₀² = (1 + F₀)²/(1 + 2F₀), exceeds the continuum edge value 1 by F₀²/(1 + 2F₀). -/
theorem zero_sound_velocity_squared_minus_one (p0 : ℝ) (hp0 : 0 < p0) :
    (1 + p0) ^ 2 / (1 + 2 * p0) - 1 = p0 ^ 2 / (1 + 2 * p0) := by
  field_simp
  ring

/-- For F₁ > 0, the transverse pole position s_T = (1 + F₁)/(2√F₁), which is the dimensionless shear-sound velocity when F₁ > 1, satisfies s_T − 1 = (√F₁ − 1)²/(2√F₁). -/
theorem transverse_pole_distance_from_continuum (p1 : ℝ) (hp1 : 0 < p1) :
    (1 + p1) / (2 * √p1) - 1 = (√p1 - 1) ^ 2 / (2 * √p1) := by
  grind

/-- For positive F₀ and F₁ and positive z ≠ 1, the denominator 1 + g F_eff of the density response equals −P(z²)/[(1 + F₁)(1 − z²)]. -/
theorem response_denominator_in_terms_of_dispersion_polynomial (p0 p1 z : ℝ) (hp0 : 0 < p0) (hp1 : 0 < p1) (hz : 0 < z) (hne : 1 - z ^ 2 ≠ 0)
    (hne1 : (1 + p1) * (1 - z ^ 2) ≠ 0) :
    1 - 2 * z ^ 2 / (1 - z ^ 2) * (p0 + 2 * p1 * ((z + 1 / z) / 2) ^ 2 / (1 + p1)) = (-(p1 * z ^ 4 + ((1 + p1) * (1 + 2 * p0) + 2 * p1) * z ^ 2 - 1)) / ((1 + p1) * (1 - z ^ 2)) := by
  field_simp
  ring

/-- At w = −1 the longitudinal dispersion polynomial takes the value P(−1) = −2(1 + F₀)(1 + F₁). -/
theorem dispersion_polynomial_at_minus_one (p0 p1 : ℝ) (hp0 : 0 < p0) (hp1 : 0 < p1) :
    p1 * (-1) ^ 2 + ((1 + p1) * (1 + 2 * p0) + 2 * p1) * (-1) - 1 = (-2) * (1 + p0) * (1 + p1) := by
  ring

/-- At w = 1, the edge of the continuum, the longitudinal dispersion polynomial takes the value P(1) = 2[2F₁ + F₀(1 + F₁)]. -/
theorem dispersion_polynomial_at_one (p0 p1 : ℝ) (hp0 : 0 < p0) (hp1 : 0 < p1) :
    p1 * 1 ^ 2 + ((1 + p1) * (1 + 2 * p0) + 2 * p1) * 1 - 1 = 2 * (2 * p1 + p0 * (1 + p1)) := by
  ring

end ZeroSoundAndShearSoundIn
